import Mathlib

/-!
# Third-order correction to the cube-root mixing rule for a two-phase dielectric

An isotropic mixture of two linear dielectrics, alumina and silica, without free charge has local permittivity ε = ε̄(1+u), where ε̄ = ⟨ε⟩ is the volume average. Here p is the alumina volume fraction and d = (ε_alumina − ε_silica)/ε̄ is the contrast, so u equals (1−p)d in alumina and −pd in silica.

The following are taken as given. The effective permittivity divided by ε̄ has the third-order term ⟨u³⟩/9 + ⟨u tr S²⟩/3. The cube-root rule ⟨ε^(1/3)⟩³, divided by ε̄, has the third-order term 5⟨u³⟩/27. S is the traceless part of the matrix field with Fourier components k̂k̂ᵀu_k (k̂ is the unit wave vector), and ⟨tr S²⟩ = (2/3)⟨u²⟩.

The geometric parameter z is the share of ⟨tr S²⟩ lying in the alumina. The theorems are algebraic identities, stated for positive p, d and z.
-/

open Real

namespace ThirdOrderCorrectionToTheCube

/-- The volume-weighted mean of u² over the two phases is ⟨u²⟩ = p(1−p)d². -/
theorem mean_square_permittivity_fluctuation (p d : ℝ) (hp : 0 < p) (hd : 0 < d) :
    p * ((1 - p) * d) ^ 2 + (1 - p) * ((-p) * d) ^ 2 = p * (1 - p) * d ^ 2 := by
  ring

/-- The volume-weighted mean of u³ over the two phases is ⟨u³⟩ = p(1−p)(1−2p)d³. -/
theorem mean_cube_permittivity_fluctuation (p d : ℝ) (hp : 0 < p) (hd : 0 < d) :
    p * ((1 - p) * d) ^ 3 + (1 - p) * ((-p) * d) ^ 3 = p * (1 - p) * (1 - 2 * p) * d ^ 3 := by
  ring

/-- The contributions of ⟨u³⟩/9 and ⟨u tr S²⟩/3 to the d³ coefficient of the effective permittivity divided by ε̄ add up to p(1−p)(1−4p+2z)/9. -/
theorem effective_permittivity_cubic_coefficient (p z : ℝ) (hp : 0 < p) (hz : 0 < z) :
    p * (1 - p) * (1 - 2 * p) / 9 + 1 / 3 * (2 / 3) * p * (1 - p) * (z * (1 - p) + (1 - z) * (-p)) = p * (1 - p) * (1 - 4 * p + 2 * z) / 9 := by
  ring

/-- The d³ coefficient of the effective permittivity divided by ε̄, minus the corresponding coefficient 5p(1−p)(1−2p)/27 of the cube-root rule, equals (2/27)p(1−p)(3z−1−p). -/
theorem cubic_coefficient_difference_from_cube_root_rule (p z : ℝ) (hp : 0 < p) (hz : 0 < z) :
    p * (1 - p) * (1 - 4 * p + 2 * z) / 9 - 5 * p * (1 - p) * (1 - 2 * p) / 27 = 2 / 27 * p * (1 - p) * (3 * z - 1 - p) := by
  ring

end ThirdOrderCorrectionToTheCube
